import Mathlib

/-!
# Drain current and saturation of a transistor with velocity saturation

In an n-channel transistor of length L and width W, electrons drift steadily from source to drain with speed μE/(1 + E/E_c). Here E is the magnitude of the field along the channel, μ the low-field mobility, v_sat the saturation velocity and E_c = v_sat/μ. The mobile charge per area has magnitude C_ox·(vo − V), where C_ox is the gate capacitance per area and V the channel potential relative to the source. Diffusion, series resistance and carrier loss are neglected; μ, v_sat, C_ox and the threshold voltage are constant along the channel.

In the theorems, vo is the overdrive (gate-source voltage minus threshold voltage), vd the drain-source voltage, a = E_c·L, and f the magnitude of the drain current divided by W·C_ox·v_sat. The saturation voltage vs is the value of vd at which the current formula has its maximum.
-/

open Real

namespace DrainCurrentAndSaturationOfA

/-- The derivative of the scaled drain current with respect to the drain voltage, multiplied by a + vd, equals vo − vd − f. -/
theorem slope_of_scaled_drain_current (vd vo a f : ℝ) (hvd : 0 < vd) (hvo : 0 < vo) (ha : 0 < a)
    (ef : f = (vo * vd - vd ^ 2 / 2) / (a + vd)) :
    (a + vd) * deriv (fun vd ↦ (vo * vd - vd ^ 2 / 2) / (a + vd)) vd = vo - vd - f := by
  subst ef
  have hder : HasDerivAt (fun vd ↦ (vo * vd - vd ^ 2 / 2) / (a + vd)) _ vd :=
    (((hasDerivAt_id' _).const_mul vo).fun_sub (((hasDerivAt_id' _).fun_pow 2).div_const 2)).fun_div ((hasDerivAt_id' _).const_add a) (by positivity)
  rw [hder.deriv]
  field_simp
  ring

/-- The derivative of the scaled drain current with respect to the drain voltage, multiplied by (a + vd)², equals a·vo − a·vd − vd²/2. -/
theorem slope_of_scaled_drain_current_in_voltages (vd vo a : ℝ) (hvd : 0 < vd) (hvo : 0 < vo) (ha : 0 < a) :
    (a + vd) ^ 2 * deriv (fun vd ↦ (vo * vd - vd ^ 2 / 2) / (a + vd)) vd = a * vo - a * vd - vd ^ 2 / 2 := by
  have hder : HasDerivAt (fun vd ↦ (vo * vd - vd ^ 2 / 2) / (a + vd)) _ vd :=
    (((hasDerivAt_id' _).const_mul vo).fun_sub (((hasDerivAt_id' _).fun_pow 2).div_const 2)).fun_div ((hasDerivAt_id' _).const_add a) (by positivity)
  rw [hder.deriv]
  field_simp
  ring

/-- At the saturation voltage vs = a·(√(1 + 2·vo/a) − 1), the formula for the scaled drain current gives vo − vs. -/
theorem scaled_drain_current_at_saturation_voltage (vo a vs : ℝ) (hvo : 0 < vo) (ha : 0 < a) (hne : a + vs ≠ 0)
    (evs : vs = a * (√(1 + 2 * vo / a) - 1)) :
    (vo * vs - vs ^ 2 / 2) / (a + vs) = vo - vs := by
  subst evs
  grind

end DrainCurrentAndSaturationOfA
